import Mathlib

/-!
# Piezoresponse of antiparallel domains with unequal surface potentials

A conducting tip touches a ferroelectric plate with antiparallel domains and a grounded back electrode. Inertia and damping are neglected. The cantilever has stiffness k, the contact ks. The surface displacement sg, tip displacement z0 and electrostatic force Fe on the tip are positive along the outward normal.

The tip voltage is Vdc + Vac cos ωt. Lp and Lm are the tip displacement's cos ωt coefficients divided by Vac, on the domain that expands under positive tip voltage (plus) and on the other (minus). D1 is ks/(k + ks) times the magnitude of surface displacement per volt. b is C′/(k + ks), with C′ = ∂C/∂z the constant, negative derivative of capacitance C with respect to tip position z. A domain's surface potential is the tip voltage at which Fe vanishes; Vb is the mean of the two potentials, Dl their difference, plus minus minus. ep is an arbitrary voltage.
-/

open Real

namespace PiezoresponseOfAntiparallelDomainsWithUnequal

/-- At the tip displacement z0 = (ks·sg + Fe)/(k + ks), the contact force and the electrostatic force together balance the cantilever's restoring force. -/
theorem tip_displacement_satisfies_force_balance (k ks sg Fe z0 : ℝ) (hk : 0 < k) (hks : 0 < ks) (ez0 : z0 = (ks * sg + Fe) / (k + ks)) :
    ks * (sg - z0) + Fe = k * z0 := by
  subst ez0
  field_simp
  ring

/-- The response of the plus domain stays the same when the surface potential difference Dl increases by ep and the effective piezoresponse D1 increases by b·ep/2. -/
theorem plus_domain_response_unchanged_by_joint_shift (Vdc Vb Dl D1 b ep Lp : ℝ) (eLp : Lp = D1 + b * (Vdc - Vb - Dl / 2)) :
    D1 + b * ep / 2 + b * (Vdc - Vb - (Dl + ep) / 2) = Lp := by
  subst eLp
  ring

/-- The response of the minus domain stays the same when Dl increases by ep and D1 increases by b·ep/2. -/
theorem minus_domain_response_unchanged_by_joint_shift (Vdc Vb Dl D1 b ep Lm : ℝ) (eLm : Lm = (-D1) + b * (Vdc - Vb + Dl / 2)) :
    (-(D1 + b * ep / 2)) + b * (Vdc - Vb + (Dl + ep) / 2) = Lm := by
  subst eLm
  ring

end PiezoresponseOfAntiparallelDomainsWithUnequal
